import Mathlib

/-!
# Second-harmonic hyperpolarizability: algebra behind the high-frequency limit and sum rules

N identical particles of charge q, with Hamiltonian H₀, discrete spectrum and nondegenerate ground state |0⟩, feel a uniform field along x. Their second-harmonic hyperpolarizability is β = (2q³/ħ²) Σ T_ln K, summed over excited states l, n, with

K = 1/((a−2z)(b−z)) + 1/((a+z)(b−z)) + 1/((a+2z)(b+z)).

Here z is the field's angular frequency (real and positive in the theorems), and a, b > 0 are the excitation angular frequencies of l, n. The weights T_ln = ⟨0|X₀|l⟩⟨l|X₀|n⟩⟨n|X₀|0⟩ are real and symmetric; X₀ is the sum of x coordinates minus its ground-state average.

Two formulas are taken as given. With X_(j+1) = [H₀,X_j]/ħ, ground-state averages are ⟨X_j X_k X_r⟩ = Σ T_ln (−a)^j (a−b)^k b^r. For vanishing linewidth and a ≠ 2b, the kth moment of Im K/π over positive frequencies is ((a/2)^k−b^k)/(2b−a) + b^k/(a+b).
-/

open Real

namespace SecondHarmonicHyperpolarizabilityAlgebraBehindThe

/-- Where the denominators are nonzero, the factor 2z + a − b cancels from the sum-over-states term (1/(z − b) + 1/(z + a))/(2z + a − b). What remains is minus the middle term of K. -/
theorem difference_frequency_denominator_cancels (a b z : ℝ) (ha : 0 < a) (hb : 0 < b) (hz : 0 < z) (hne : 2 * z + a - b ≠ 0)
    (hne1 : z - b ≠ 0) (hne2 : (a + z) * (b - z) ≠ 0) :
    (1 / (z - b) + 1 / (z + a)) / (2 * z + a - b) = (-1) / ((a + z) * (b - z)) := by
  grind

/-- The three terms of z²K, written in the variable 1/z and evaluated at 1/z = 0, add up to zero. -/
theorem kernel_inverse_square_coefficient_vanishes (a b : ℝ) (ha : 0 < a) (hb : 0 < b) (hne : (a * 0 - 2) * (b * 0 - 1) ≠ 0)
    (hne1 : (a * 0 + 1) * (b * 0 - 1) ≠ 0) (hne2 : (a * 0 + 2) * (b * 0 + 1) ≠ 0) :
    1 / ((a * 0 - 2) * (b * 0 - 1)) + 1 / ((a * 0 + 1) * (b * 0 - 1)) + 1 / ((a * 0 + 2) * (b * 0 + 1)) = 0 := by
  ring

/-- In the ground-state average of [[X₁, X₀], X₁], the factors that multiply T_ln in the four operator products add up to a² + b² − 4ab. -/
theorem double_commutator_x1_x0_x1_summand (a b : ℝ) (ha : 0 < a) (hb : 0 < b) :
    (-a) * b - (a - b) * b - (-a) * (a - b) + (-a) * b = a ^ 2 + b ^ 2 - 4 * a * b := by
  ring

/-- In the ground-state average of [[X₁, X₀], X₃], the factors that multiply T_ln in the four operator products add up to a⁴ + b⁴ − 2a³b − 2ab³. -/
theorem double_commutator_x1_x0_x3_summand (a b : ℝ) (ha : 0 < a) (hb : 0 < b) :
    (-a) * b ^ 3 - (a - b) * b ^ 3 - (-a) ^ 3 * (a - b) + (-a) ^ 3 * b = a ^ 4 + b ^ 4 - 2 * a ^ 3 * b - 2 * a * b ^ 3 := by
  ring

/-- In the ground-state average of [[X₂, X₁], X₁] = X₂X₁X₁ − 2X₁X₂X₁ + X₁X₁X₂, the factors that multiply T_ln add up to 3ab(a − b)². -/
theorem double_commutator_x2_x1_x1_summand (a b : ℝ) (ha : 0 < a) (hb : 0 < b) :
    a ^ 2 * (a - b) * b - 2 * (-a) * (a - b) ^ 2 * b + (-a) * (a - b) * b ^ 2 = 3 * a * b * (a - b) ^ 2 := by
  ring

/-- For a ≠ 2b and away from the poles, the first term of K splits into a two-photon term 1/(a/2 − z) and a one-photon term 1/(b − z), with coefficients 1/(2b − a) and −1/(2b − a). -/
theorem kernel_first_term_partial_fractions (a b z : ℝ) (ha : 0 < a) (hb : 0 < b) (hz : 0 < z) (hne : (a - 2 * z) * (b - z) ≠ 0)
    (hne1 : 2 * b - a ≠ 0) (hne2 : a / 2 - z ≠ 0) (hne3 : b - z ≠ 0) :
    1 / ((a - 2 * z) * (b - z)) = (1 / (a / 2 - z) - 1 / (b - z)) / (2 * b - a) := by
  grind

/-- For z ≠ b, the middle term of K splits into a nonresonant term 1/(a + z) and a one-photon term 1/(b − z), each with coefficient 1/(a + b). -/
theorem kernel_middle_term_partial_fractions (a b z : ℝ) (ha : 0 < a) (hb : 0 < b) (hz : 0 < z) (hne : (a + z) * (b - z) ≠ 0)
    (hne1 : b - z ≠ 0) :
    1 / ((a + z) * (b - z)) = (1 / (a + z) + 1 / (b - z)) / (a + b) := by
  field_simp
  ring

/-- For a ≠ 2b and b ≠ 2a, the expression for the first moment of Im K/π and the same expression with a and b interchanged add up to zero. -/
theorem symmetrized_first_moment_vanishes (a b : ℝ) (ha : 0 < a) (hb : 0 < b) (hne : 2 * b - a ≠ 0) (hne1 : 2 * a - b ≠ 0) :
    (a / 2 - b) / (2 * b - a) + b / (a + b) + (b / 2 - a) / (2 * a - b) + a / (a + b) = 0 := by
  grind

/-- For a ≠ 2b and b ≠ 2a, the expression for the third moment of Im K/π and the same expression with a and b interchanged add up to (3/8)(a² + b² − 4ab). -/
theorem symmetrized_third_moment_is_quadratic (a b : ℝ) (ha : 0 < a) (hb : 0 < b) (hne : 2 * b - a ≠ 0) (hne1 : 2 * a - b ≠ 0) :
    ((a / 2) ^ 3 - b ^ 3) / (2 * b - a) + b ^ 3 / (a + b) + ((b / 2) ^ 3 - a ^ 3) / (2 * a - b) + a ^ 3 / (a + b) = 3 / 8 * (a ^ 2 + b ^ 2 - 4 * a * b) := by
  grind

/-- For a ≠ 2b and b ≠ 2a, the expression for the fifth moment of Im K/π and the same expression with a and b interchanged add up to (3/32)(5(a⁴ + b⁴) − 14(a³b + ab³) + 8a²b²). -/
theorem symmetrized_fifth_moment_is_quartic (a b : ℝ) (ha : 0 < a) (hb : 0 < b) (hne : 2 * b - a ≠ 0) (hne1 : 2 * a - b ≠ 0) :
    ((a / 2) ^ 5 - b ^ 5) / (2 * b - a) + b ^ 5 / (a + b) + ((b / 2) ^ 5 - a ^ 5) / (2 * a - b) + a ^ 5 / (a + b) = 3 / 32 * (5 * (a ^ 4 + b ^ 4) - 14 * (a ^ 3 * b + a * b ^ 3) + 8 * a ^ 2 * b ^ 2) := by
  grind

end SecondHarmonicHyperpolarizabilityAlgebraBehindThe
